import Mathlib

/-!
# Precursor-mediated saturation curve of HF on hydroxylated Al₂O₃

HF irreversibly converts hydroxyl sites on Al₂O₃, one molecule per site. An arriving molecule is trapped with equal probability over any site, then hops among randomly distributed modified and unmodified sites until it reacts at an unmodified one or desorbs. Trapped molecules are independent; flux and probabilities are constant.

In the theorems, x is the modified fraction of sites (physically 0 ≤ x < 1), and k is the probability that a visit to a modified site ends the walk, divided by that for an unmodified site. log is the natural logarithm.

The dimensionless exposure is τ = s₀Ft/Nₛ, with s₀ the initial sticking probability, F the molecular flux, t the dose time and Nₛ the sites per unit area. The model gives the Kisliuk rate law dx/dτ = (1−x)/(1+(k−1)x) and, starting from x = 0, the saturation curve τ = −k·log(1−x) − (k−1)x.
-/

open Real

namespace PrecursorMediatedSaturationCurveOfHf

/-- For k > 0 and x > 0 with x ≠ 1, the derivative of the exposure −k·log(1−x) − (k−1)x with respect to the coverage x is (1+(k−1)x)/(1−x), the reciprocal of the Kisliuk rate. -/
theorem exposure_derivative_eq_reciprocal_kisliuk_rate (x k : ℝ) (hx : 0 < x) (hk : 0 < k) (hne : 1 - x ≠ 0) :
    deriv (fun x ↦ (-k) * log (1 - x) - (k - 1) * x) x = (1 + (k - 1) * x) / (1 - x) := by
  have hder : HasDerivAt (fun x ↦ (-k) * log (1 - x) - (k - 1) * x) _ x :=
    ((((hasDerivAt_id' _).const_sub 1).log hne).const_mul (-k)).fun_sub ((hasDerivAt_id' _).const_mul (k - 1))
  rw [hder.deriv]
  field_simp
  ring

/-- The exposure −k·log(1−x) − (k−1)x equals the coverage x plus k times −log(1−x) − x, the extra exposure beyond x in the Langmuir case k = 1. -/
theorem exposure_eq_coverage_plus_k_times_extra_exposure (x k : ℝ) (hx : 0 < x) (hk : 0 < k) :
    (-k) * log (1 - x) - (k - 1) * x = x + k * ((-log (1 - x)) - x) := by
  ring

/-- For positive x and k and nonzero denominators, the derivative of the Kisliuk rate (1−x)/(1+(k−1)x) with respect to the coverage x, multiplied by the rate itself, equals −k(1−x)/[k+(1−k)(1−x)]³. This product is the chain-rule expression for d²x/dτ². -/
theorem kisliuk_rate_derivative_times_rate (x k : ℝ) (hx : 0 < x) (hk : 0 < k) (hne : 1 + (k - 1) * x ≠ 0)
    (hne1 : (k + (1 - k) * (1 - x)) ^ 3 ≠ 0) :
    deriv (fun x ↦ (1 - x) / (1 + (k - 1) * x)) x * (1 - x) / (1 + (k - 1) * x) = (-k) * (1 - x) / (k + (1 - k) * (1 - x)) ^ 3 := by
  have hder : HasDerivAt (fun x ↦ (1 - x) / (1 + (k - 1) * x)) _ x :=
    ((hasDerivAt_id' _).const_sub 1).fun_div (((hasDerivAt_id' _).const_mul (k - 1)).const_add 1) hne
  rw [hder.deriv]
  grind

end PrecursorMediatedSaturationCurveOfHf
